import Mathlib

/-!
# Pull-off force of a sphere on a hemispherical asperity: force law and sensitivities

A rigid sphere of radius b sits at a gap d above the apex of a rigid hemispherical asperity of radius x on a flat base of the asperity's material. The attraction is non-retarded and pairwise additive, with Hamaker constant A. For d ≪ x ≪ b the pull-off force is taken as F = A·Gf/6, with the geometric factor Gf = x/d² + b/(x+d)². The first term comes from the asperity, the second from the base. Wf = x/(d²·Gf) is the asperity's share of the force. Qf denotes the gap sensitivity −∂ln F/∂ln d, and Mf the asperity-radius sensitivity ∂ln F/∂ln x. Without assuming d ≪ x, and treating the sphere as a half-space, the asperity attracts it with the force A·x·Hf/(6d²), where Hf = x²(x+2d)/(x+d)³ is the finite-gap correction factor. All lengths are positive.
-/

open Real

namespace PullOffForceOfASphere

/-- The geometric factor of the pull-off force can be written as Gf = [x + b/(1 + x/d)²]/d². -/
theorem geometric_factor_with_inverse_square_gap_factored_out (x d b Gf : ℝ) (hx : 0 < x) (hd : 0 < d) (hb : 0 < b)
    (eGf : Gf = x / d ^ 2 + b / (x + d) ^ 2) :
    Gf = (x + b / (1 + x / d) ^ 2) / d ^ 2 := by
  subst eGf
  field_simp
  ring

/-- At fixed asperity and sphere radii, the negative logarithmic derivative of the geometric factor with respect to the gap, −(d/Gf)·∂Gf/∂d, equals Qf = 2Wf + 2(1 − Wf)·d/(x + d). -/
theorem gap_sensitivity_of_geometric_factor (x d b Gf Wf Qf : ℝ) (hx : 0 < x) (hd : 0 < d) (hb : 0 < b)
    (eGf : Gf = x / d ^ 2 + b / (x + d) ^ 2) (eWf : Wf = x / (d ^ 2 * Gf))
    (eQf : Qf = 2 * Wf + 2 * (1 - Wf) * d / (x + d)) :
    (-d) * deriv (fun d ↦ x / d ^ 2 + b / (x + d) ^ 2) d / Gf = Qf := by
  subst eQf eWf eGf
  have hder : HasDerivAt (fun d ↦ x / d ^ 2 + b / (x + d) ^ 2) _ d :=
    ((hasDerivAt_const _ x).fun_div ((hasDerivAt_id' _).fun_pow 2) (by positivity)).fun_add ((hasDerivAt_const _ b).fun_div (((hasDerivAt_id' _).const_add x).fun_pow 2) (by positivity))
  rw [hder.deriv]
  field_simp
  ring

/-- At fixed asperity radius and gap, the logarithmic derivative of the geometric factor with respect to the sphere radius, (b/Gf)·∂Gf/∂b, equals 1 − Wf, the share of the force carried by the base. -/
theorem sphere_radius_sensitivity_equals_base_share (x d b Gf Wf : ℝ) (hx : 0 < x) (hd : 0 < d) (hb : 0 < b)
    (eGf : Gf = x / d ^ 2 + b / (x + d) ^ 2) (eWf : Wf = x / (d ^ 2 * Gf)) :
    b * deriv (fun b ↦ x / d ^ 2 + b / (x + d) ^ 2) b / Gf = 1 - Wf := by
  subst eWf eGf
  have hder : HasDerivAt (fun b ↦ x / d ^ 2 + b / (x + d) ^ 2) _ b :=
    ((hasDerivAt_id' _).div_const ((x + d) ^ 2)).const_add (x / d ^ 2)
  rw [hder.deriv]
  field_simp
  ring

/-- At fixed gap and sphere radius, the logarithmic derivative of the geometric factor with respect to the asperity radius, (x/Gf)·∂Gf/∂x, equals Mf = Wf − 2(1 − Wf)·x/(x + d). -/
theorem asperity_radius_sensitivity_of_geometric_factor (x d b Gf Wf Mf : ℝ) (hx : 0 < x) (hd : 0 < d) (hb : 0 < b)
    (eGf : Gf = x / d ^ 2 + b / (x + d) ^ 2) (eWf : Wf = x / (d ^ 2 * Gf))
    (eMf : Mf = Wf - 2 * (1 - Wf) * x / (x + d)) :
    x * deriv (fun x ↦ x / d ^ 2 + b / (x + d) ^ 2) x / Gf = Mf := by
  subst eMf eWf eGf
  have hder : HasDerivAt (fun x ↦ x / d ^ 2 + b / (x + d) ^ 2) _ x :=
    ((hasDerivAt_id' _).div_const (d ^ 2)).fun_add ((hasDerivAt_const _ b).fun_div (((hasDerivAt_id' _).add_const d).fun_pow 2) (by positivity))
  rw [hder.deriv]
  field_simp
  ring

/-- The asperity radius times the finite-gap correction factor, x·Hf, equals exactly x − d plus the remainder d³(2x + d)/(x + d)³. -/
theorem corrected_asperity_radius_eq_radius_minus_gap_plus_remainder (x d Hf : ℝ) (hx : 0 < x) (hd : 0 < d) (eHf : Hf = x ^ 2 * (x + 2 * d) / (x + d) ^ 3) :
    x * Hf = x - d + d ^ 3 * (2 * x + d) / (x + d) ^ 3 := by
  subst eHf
  field_simp
  ring

end PullOffForceOfASphere
